import Mathlib

/-!
# Algebraic steps for the V and X intermediates of two electrons in one Gaussian

Two electrons (a model of H⁻, in atomic units) occupy the oscillator ground state φ ∝ exp(−αr²). The intermediates V = ⟨φφ|r₁₂Qr₁₂⁻¹|φφ⟩ and X = ⟨φφ|r₁₂Qr₁₂|φφ⟩, with electron distance r₁₂ and projector Q, are expanded in spherical states |ν⟩ with 2ν relative quanta and no centre-of-mass quanta. With c_ν = ⟨ν|r₁₂|φφ⟩, d_ν = ⟨ν|r₁₂⁻¹|φφ⟩ and γ_ν = (2ν)!/(4^ν ν!²), the series for V contains c_ν d_ν = (4/π)γ_ν/(1 − 4ν²), and that for X contains c_ν² = 4γ_ν/[πα(2ν − 1)²(2ν + 1)]. These expressions are taken as given.

In the theorems, nv is ν, treated as real. The real variables za and zb stand for matching components of the oscillator creation operators of electrons 1 and 2. The generating-function variable t, which counts the quanta of electron 1, multiplies za.
-/

open Real

namespace AlgebraicStepsForTheVAnd

/-- Scaling za by t > 0 turns the relative combination (za − zb)/√2 into (t + 1)/2 times itself plus (t − 1)/2 times the centre-of-mass combination (za + zb)/√2. -/
theorem scaled_relative_mode_decomposition (t za zb : ℝ) (ht : 0 < t) :
    (t * za - zb) / √2 = (t + 1) / 2 * (za - zb) / √2 + (t - 1) / 2 * (za + zb) / √2 := by
  ring

/-- Where the denominators are nonzero, the factor 1/(1 − 4ν²) in the series for V equals ½[1/(2ν + 1) − 1/(2ν − 1)]. -/
theorem v_series_factor_partial_fractions (nv : ℝ) (hne : 1 - 4 * nv ^ 2 ≠ 0) (hne1 : 2 * nv + 1 ≠ 0) (hne2 : 2 * nv - 1 ≠ 0) :
    1 / (1 - 4 * nv ^ 2) = (1 / (2 * nv + 1) - 1 / (2 * nv - 1)) / 2 := by
  grind

/-- Where the denominators are nonzero, the factor 1/[(2ν − 1)²(2ν + 1)] in the series for X equals ¼[1/(2ν + 1) − 1/(2ν − 1)] + 1/[2(2ν − 1)²]. -/
theorem x_series_factor_partial_fractions (nv : ℝ) (hne : (2 * nv - 1) ^ 2 * (2 * nv + 1) ≠ 0) (hne1 : 2 * nv + 1 ≠ 0)
    (hne2 : 2 * nv - 1 ≠ 0) (hne3 : 2 * (2 * nv - 1) ^ 2 ≠ 0) :
    1 / ((2 * nv - 1) ^ 2 * (2 * nv + 1)) = (1 / (2 * nv + 1) - 1 / (2 * nv - 1)) / 4 + 1 / (2 * (2 * nv - 1) ^ 2) := by
  field_simp
  ring

end AlgebraicStepsForTheVAnd
